import Mathlib

/-!
# Sensitivities of the dispersion coefficient and transition strength of two distant Si–H bonds

Two Si–H bonds of a model silicon cluster have their orbitals in disjoint balls of radii r₁ and r₂, with centres R apart (atomic units). Three premises are used. The orientation-averaged second-order pair energy is −w, with w = C₆/R⁶. For equivalent bonds with a common energy denominator D, the transition strength (summed squared transition dipoles) is s = √(3C₆D/8). The Coulomb integral between the bonds' occupied–virtual orbital products is bounded in magnitude by a constant times (R−r₁−r₂)⁻³.

In the distance-scale theorem, Z is R and eta is the relative error of the distance scale. In the transition-strength theorems, Cs is C₆ and Ds is D. In the squared-bound theorem, b is r₁+r₂, Z is the gap R−r₁−r₂ (so Z+b is R), and t is the centre distance as differentiation variable.
-/

open Real

namespace SensitivitiesOfTheDispersionCoefficientAnd

/-- For positive w and distance Z, rescaling the distance by 1 + eta gives the inferred coefficient C₆ = w·(Z(1 + eta))⁶. The derivative of its logarithm with respect to eta at eta = 0 is 6. -/
theorem log_c6_sensitivity_to_distance_scale_eq_six (Z w : ℝ) (hZ : 0 < Z) (hw : 0 < w) :
    deriv (fun eta ↦ log (w * (Z * (1 + eta)) ^ 6)) 0 = 6 := by
  have hder : HasDerivAt (fun eta ↦ log (w * (Z * (1 + eta)) ^ 6)) _ 0 :=
    (((((hasDerivAt_id' _).const_add 1).const_mul Z).fun_pow 6).const_mul w).log (by positivity)
  rw [hder.deriv]
  field_simp
  ring

/-- For positive C₆ and D, the transition strength s = √(3C₆D/8) satisfies C₆·∂(ln s)/∂C₆ = 1/2 at fixed D. -/
theorem transition_strength_log_sensitivity_to_c6_eq_half (Cs Ds : ℝ) (hCs : 0 < Cs) (hDs : 0 < Ds) :
    Cs * deriv (fun Cs ↦ log (√(3 * Cs * Ds / 8))) Cs = 1 / 2 := by
  have hder : HasDerivAt (fun Cs ↦ log (√(3 * Cs * Ds / 8))) _ Cs :=
    (((((hasDerivAt_id' _).const_mul 3).mul_const Ds).div_const 8).sqrt (by positivity)).log (by positivity)
  rw [hder.deriv]
  field_simp
  rw [Real.sq_sqrt (by positivity)]
  ring

/-- For positive C₆ and D, the transition strength s = √(3C₆D/8) satisfies D·∂(ln s)/∂D = 1/2 at fixed C₆. -/
theorem transition_strength_log_sensitivity_to_denominator_eq_half (Cs Ds : ℝ) (hCs : 0 < Cs) (hDs : 0 < Ds) :
    Ds * deriv (fun Ds ↦ log (√(3 * Cs * Ds / 8))) Ds = 1 / 2 := by
  have hder : HasDerivAt (fun Ds ↦ log (√(3 * Cs * Ds / 8))) _ Ds :=
    ((((hasDerivAt_id' _).const_mul (3 * Cs)).div_const 8).sqrt (by positivity)).log (by positivity)
  rw [hder.deriv]
  field_simp
  rw [Real.sq_sqrt (by positivity)]
  ring

/-- For a positive gap Z and a positive sum of radii b, the distance factor (R − b)⁻⁶ of the squared bound has the local power −R·d ln[(R − b)⁻⁶]/dR = 6(Z + b)/Z at R = Z + b, that is, 6R/(R − r₁ − r₂). -/
theorem local_power_of_squared_coulomb_bound (Z b : ℝ) (hZ : 0 < Z) (hb : 0 < b) (hne : (Z + b - b) ^ 6 ≠ 0) :
    (-(Z + b)) * deriv (fun t ↦ log (1 / (t - b) ^ 6)) (Z + b) = 6 * (Z + b) / Z := by
  have hder : HasDerivAt (fun t ↦ log (1 / (t - b) ^ 6)) _ (Z + b) :=
    ((hasDerivAt_const _ 1).fun_div (((hasDerivAt_id' _).sub_const b).fun_pow 6) (by positivity)).log (by positivity)
  rw [hder.deriv]
  grind

end SensitivitiesOfTheDispersionCoefficientAnd
